import Mathlib

/-!
# Dimer and tetramer pressures of phosphorus or arsenic in a hydride–hydrogen gas

An ideal mixture of H₂, XH₃, X₂ and X₄ (X = P or As) is in chemical equilibrium at fixed temperature. The constants kk and k4s belong to XH₃ ⇌ ½X₂ + (3/2)H₂ and 2X₂ ⇌ X₄, referred to the standard pressure p°. With hh = p(H₂)/p° and the equilibrium ratio rr = p(XH₃)/p(H₂), mass action gives p(X₂)/p° = kk²(rr·hh)²/hh³ = a² and p(X₄)/p° = k4s·a⁴, where a = kk·rr·hh/(√hh)³ is the activity of X.

The gas is supplied with rf molecules of XH₃ per molecule of H₂; q1, q2, q3, q4 are the equilibrium partial pressures of H₂, XH₃, X₂, X₄, respectively. If the gas keeps the atomic ratio X/H of the feed, the atom balance is (q2 + 2q3 + 4q4)/(2q1 + 3q2) = rf/(2 + 3rf). All variables are positive.
-/

open Real

namespace DimerAndTetramerPressuresOfPhosphorus

/-- At fixed equilibrium ratio rr, hh times the derivative of ln(p(X₂)/p°) with respect to hh equals −1. That is, the slope of ln(p(X₂)/p°) against ln hh is −1. -/
theorem dimer_pressure_log_log_slope_at_fixed_ratio_eq_neg_one (kk hh rr : ℝ) (hkk : 0 < kk) (hhh : 0 < hh) (hrr : 0 < rr) :
    hh * deriv (fun hh ↦ log (kk ^ 2 * (rr * hh) ^ 2 / hh ^ 3)) hh = -1 := by
  have hder : HasDerivAt (fun hh ↦ log (kk ^ 2 * (rr * hh) ^ 2 / hh ^ 3)) _ hh :=
    (((((hasDerivAt_id' _).const_mul rr).fun_pow 2).const_mul (kk ^ 2)).fun_div ((hasDerivAt_id' _).fun_pow 3) (by positivity)).log (by positivity)
  rw [hder.deriv]
  field_simp
  ring

/-- The reduced tetramer pressure k4s·a⁴, with a = kk·rr·hh/(√hh)³, equals k4s·kk⁴·rr⁴/hh². At fixed equilibrium ratio rr it thus varies as the inverse square of the hydrogen pressure. -/
theorem tetramer_pressure_inverse_square_in_hydrogen_pressure_at_fixed_ratio (kk k4s hh rr : ℝ) (hkk : 0 < kk) (hk4s : 0 < k4s) (hhh : 0 < hh) (hrr : 0 < rr) :
    k4s * (kk * rr * hh / (√hh) ^ 3) ^ 4 = k4s * kk ^ 4 * rr ^ 4 / hh ^ 2 := by
  grind

/-- The difference between the two sides of the cross-multiplied X/H atom balance, rf·(2q1 + 3q2) − (2 + 3rf)(q2 + 2q3 + 4q4), equals twice rf·q1 − q2 − (2 + 3rf)(q3 + 2q4). -/
theorem cross_multiplied_atom_balance_simplifies (rf q1 q2 q3 q4 : ℝ) (hrf : 0 < rf) (hq1 : 0 < q1) (hq2 : 0 < q2) (hq3 : 0 < q3)
    (hq4 : 0 < q4) :
    rf * (2 * q1 + 3 * q2) - (2 + 3 * rf) * (q2 + 2 * q3 + 4 * q4) = 2 * (rf * q1 - q2 - (2 + 3 * rf) * (q3 + 2 * q4)) := by
  ring

end DimerAndTetramerPressuresOfPhosphorus
